import Mathlib

/-!
# Sheath voltage and density–power exponent in a symmetric capacitive discharge

A symmetric capacitive discharge carries a sinusoidal rf current. The ion density is uniform, both sheaths are electron-free with sharp edges, ions enter them at the Bohm speed, and electrons of fixed temperature are heated by bulk collisions.

Here q is the elementary charge, ns the ion density, ep the vacuum permittivity, S the oscillation amplitude of each sheath edge (also the mean sheath width), and th the rf phase ωt. The sheaths at electrodes a and b have widths S(1 − sin th) and S(1 + sin th) and potential drops VaS and VbS, from plasma to electrode.

The absorbed power has an electron part linear in density and an ion part quadratic in density, equal at a crossover density. xr is the density divided by this crossover density, and p is the total power divided by either part's crossover value, so p = xr + xr².
-/

open Real

namespace SheathVoltageAndDensityPowerExponent

/-- For sheath drops VaS = q·ns·S²(1 − sin th)²/(2·ep) and VbS = q·ns·S²(1 + sin th)²/(2·ep) at a phase th > 0, the voltage VbS − VaS across the sheath pair equals sin th times the amplitude 2·q·ns·S²/ep. -/
theorem sheath_drop_difference_is_sinusoidal (q ns ep S th VaS VbS : ℝ) (hq : 0 < q) (hns : 0 < ns) (hep : 0 < ep) (hS : 0 < S)
    (hth : 0 < th) (eVaS : VaS = q * ns * S ^ 2 * (1 - sin th) ^ 2 / (2 * ep))
    (eVbS : VbS = q * ns * S ^ 2 * (1 + sin th) ^ 2 / (2 * ep)) :
    VbS - VaS = 2 * q * ns * S ^ 2 * sin th / ep := by
  subst eVbS eVaS
  ring

/-- For the normalized density xr = (√(1 + 4p) − 1)/2 at normalized power p > 0, the local exponent (p/xr)·dxr/dp of density against power equals (1 + xr)/(1 + 2·xr). -/
theorem local_exponent_of_density_against_power (p xr : ℝ) (hp : 0 < p) (hne : xr ≠ 0) (hne1 : 1 + 2 * xr ≠ 0)
    (exr : xr = (√(1 + 4 * p) - 1) / 2) :
    p * deriv (fun p ↦ (√(1 + 4 * p) - 1) / 2) p / xr = (1 + xr) / (1 + 2 * xr) := by
  subst exr
  have hder : HasDerivAt (fun p ↦ (√(1 + 4 * p) - 1) / 2) _ p :=
    (((((hasDerivAt_id' _).const_mul 4).const_add 1).sqrt (by positivity)).sub_const 1).div_const 2
  rw [hder.deriv]
  grind

end SheathVoltageAndDensityPowerExponent
